import Mathlib

/-!
# Backscattering and the critical length in a uniform field

Nondegenerate electrons cross a channel from the source barrier top (x = 0) to the drain end (x = L) in a uniform field E, near equilibrium at uniform temperature T. No flux is injected at the drain.

b = qE/(kT), with elementary charge q and Boltzmann constant k. lam is the mean free path for backscattering: 1/lam is the fraction of forward (drainward) flux turned back per unit length. By detailed balance, backward flux is turned forward at the rate 1/lam + b. Fm is the backward flux at x, counted as positive, J the constant net flux toward the drain, Fm + J the forward flux, and ell the critical length.

For two segments in series, the first nearer the source, T1, T2 and T12 are the transmitted fractions of flux arriving from the source side at the first, the second and both together. w = exp(−b·L₁), with L₁ the first segment's length; from the drain side the first transmits w·T1.
-/

open Real

namespace BackscatteringAndTheCriticalLengthIn

/-- The backward flux Fm = J/(lam·b)·(1 − exp(−b(L − x))) satisfies the flux equation dFm/dx = −(Fm + J)/lam + (1/lam + b)·Fm. -/
theorem backward_flux_satisfies_flux_equation (x L b lam J Fm : ℝ) (hx : 0 < x) (hL : 0 < L) (hb : 0 < b) (hlam : 0 < lam) (hJ : 0 < J)
    (eFm : Fm = J / (lam * b) * (1 - exp ((-b) * (L - x)))) :
    deriv (fun x ↦ J / (lam * b) * (1 - exp ((-b) * (L - x)))) x = (-(Fm + J)) / lam + (1 / lam + b) * Fm := by
  subst eFm
  have hder : HasDerivAt (fun x ↦ J / (lam * b) * (1 - exp ((-b) * (L - x)))) _ x :=
    ((((hasDerivAt_id' _).const_sub L).const_mul (-b)).exp.const_sub 1).const_mul (J / (lam * b))
  rw [hder.deriv]
  field_simp
  ring

/-- For this backward flux, the ratio of backward to forward flux at x = 0 is ell/(ell + lam), with ell = (1 − exp(−b·L))/b. -/
theorem backscattering_coefficient_eq_critical_length_ratio (L b lam J ell : ℝ) (hL : 0 < L) (hb : 0 < b) (hlam : 0 < lam) (hJ : 0 < J)
    (hne : J + J / (lam * b) * (1 - exp ((-b) * (L - 0))) ≠ 0) (hne1 : ell + lam ≠ 0)
    (eell : ell = (1 - exp ((-b) * L)) / b) :
    J / (lam * b) * (1 - exp ((-b) * (L - 0))) / (J + J / (lam * b) * (1 - exp ((-b) * (L - 0)))) = ell / (ell + lam) := by
  subst eell
  field_simp
  ring

/-- If two segments in series transmit T12 = T1·T2/(1 − (1 − w·T1)(1 − T2)), their joint ratio of reflected to transmitted flux, 1/T12 − 1, is that of the first segment plus w times that of the second. -/
theorem reflection_to_transmission_ratio_of_joined_segments (T1 T2 w T12 : ℝ) (hT1 : 0 < T1) (hT2 : 0 < T2) (hw : 0 < w)
    (hne : 1 - (1 - w * T1) * (1 - T2) ≠ 0) (hne1 : T12 ≠ 0)
    (eT12 : T12 = T1 * T2 / (1 - (1 - w * T1) * (1 - T2))) :
    1 / T12 - 1 = 1 / T1 - 1 + w * (1 / T2 - 1) := by
  subst eT12
  field_simp
  ring

end BackscatteringAndTheCriticalLengthIn
